import Mathlib

/-!
# Fringe field between a gate and a trench contact

A gate at potential zero and a contact at constant potential stand side by side, separated by a slot and open at the top, in a uniform dielectric without free charge. A conformal map takes the dielectric to the upper half-plane, with the contact on the positive real axis and the gate on the negative one.

In normal_field_on_contact, u and v are the horizontal and vertical coordinates in this half-plane, and arctan(v/u)/π is one minus the ratio of the local potential to the contact's potential.

In deriv_extra_height_wrt_spacing, x is the spacing between gate and contact, and v is the width of the contact top on which charge is counted. For a spacing small against this width and the wall height, the fringe charge equals that of an extra wall height Δh in a uniform slot field, and x·(1 + ln(πv/(2x))) is π·Δh.
-/

open Real

namespace FringeFieldBetweenAGateAnd

/-- At the point u > 0 of the contact in the half-plane, the electric field normal to the surface, divided by the contact's potential, is 1/(πu). -/
theorem normal_field_on_contact (u : ℝ) (hu : 0 < u) :
    deriv (fun v ↦ arctan (v / u) / π) 0 = 1 / (π * u) := by
  have hder : HasDerivAt (fun v ↦ arctan (v / u) / π) _ 0 :=
    ((hasDerivAt_id' _).div_const u).arctan.div_const π
  rw [hder.deriv]
  ring

/-- At fixed counted width v, the derivative of π·Δh with respect to the spacing x is ln(πv/(2x)). -/
theorem deriv_extra_height_wrt_spacing (v x : ℝ) (hv : 0 < v) (hx : 0 < x) :
    deriv (fun x ↦ x * (1 + log (π * v / (2 * x)))) x = log (π * v / (2 * x)) := by
  have hder : HasDerivAt (fun x ↦ x * (1 + log (π * v / (2 * x)))) _ x :=
    (hasDerivAt_id' _).fun_mul ((((hasDerivAt_const _ (π * v)).fun_div ((hasDerivAt_id' _).const_mul 2) (by positivity)).log (by positivity)).const_add 1)
  rw [hder.deriv]
  field_simp
  ring

end FringeFieldBetweenAGateAnd
